import Mathlib

/-!
# Phosphorus exchange between glass and silicon: sensitivities of a two-point fit

Phosphosilicate glasses exchange phosphorus with silicon at fixed temperature and SiO₂ activity. Assuming local equilibrium, neutrality, phosphorus as sole dopant, full ionization, ideal ions and nondegenerate carriers, the interface phosphorus concentration in silicon is C = G√r/√(nᵢ² + G√r). Here r is the P₂O₅ activity relative to the rich glass, G a constant, nᵢ the intrinsic density. So Y = r/C² is linear in √r; the line through the lean and rich readings fixes G and nᵢ and predicts C for a middle glass.

f1 and fm are r for the lean and middle glasses (rich: r = 1); g1 and g2 are the lean and rich readings of C. v1 = f1/g1² and v2 = 1/g2² are their Y values; vm is the line's Y at fm. ks = ln(g2/g1)/ln(1/f1) is the exponent of the power law through both readings.
-/

open Real

namespace PhosphorusExchangeBetweenGlassAndSilicon

/-- For the inferred intrinsic density nᵢ = G√((v1 − √f1·v2)/(1 − √f1)), with G = (1 − √f1)/(v2 − v1), the derivative of ln nᵢ with respect to ln g1 at fixed f1 and g2 is −v1/(v1 − √f1·v2) − 2·v1/(v2 − v1). -/
theorem intrinsic_density_sensitivity_to_lean_concentration (f1 g1 g2 v1 v2 : ℝ) (hf1 : 0 < f1) (hg1 : 0 < g1) (hg2 : 0 < g2)
    (hne : 1 / g2 ^ 2 - f1 / g1 ^ 2 ≠ 0) (hne1 : 1 - √f1 ≠ 0) (hne2 : v1 - √f1 * v2 ≠ 0)
    (hne3 : v2 - v1 ≠ 0) (ev1 : v1 = f1 / g1 ^ 2) (ev2 : v2 = 1 / g2 ^ 2) :
    g1 * deriv (fun g1 ↦ log ((1 - √f1) / (1 / g2 ^ 2 - f1 / g1 ^ 2)) + log ((f1 / g1 ^ 2 - √f1 * (1 / g2 ^ 2)) / (1 - √f1)) / 2) g1 = (-v1) / (v1 - √f1 * v2) - 2 * v1 / (v2 - v1) := by
  subst ev2 ev1
  have hder : HasDerivAt (fun g1 ↦ log ((1 - √f1) / (1 / g2 ^ 2 - f1 / g1 ^ 2)) + log ((f1 / g1 ^ 2 - √f1 * (1 / g2 ^ 2)) / (1 - √f1)) / 2) _ g1 :=
    (((hasDerivAt_const _ (1 - √f1)).fun_div (((hasDerivAt_const _ f1).fun_div ((hasDerivAt_id' _).fun_pow 2) (by positivity)).const_sub (1 / g2 ^ 2)) hne).log (by positivity)).fun_add ((((((hasDerivAt_const _ f1).fun_div ((hasDerivAt_id' _).fun_pow 2) (by positivity)).sub_const (√f1 * (1 / g2 ^ 2))).div_const (1 - √f1)).log (by positivity)).div_const 2)
  rw [hder.deriv]
  field_simp
  ring

/-- At fixed activity ratios and rich concentration, the logarithm of the predicted middle concentration √(fm/vm) has derivative v1(1 − √fm)/((1 − √f1)·vm) with respect to ln g1. -/
theorem middle_prediction_sensitivity_to_lean_concentration (f1 fm g1 g2 v1 v2 vm : ℝ) (hf1 : 0 < f1) (hfm : 0 < fm) (hg1 : 0 < g1) (hg2 : 0 < g2)
    (hne : 1 - √f1 ≠ 0)
    (hne1 : (f1 / g1 ^ 2 * (1 - √fm) + 1 / g2 ^ 2 * (√fm - √f1)) / (1 - √f1) ≠ 0)
    (hne2 : (1 - √f1) * vm ≠ 0) (ev1 : v1 = f1 / g1 ^ 2) (ev2 : v2 = 1 / g2 ^ 2)
    (evm : vm = (v1 * (1 - √fm) + v2 * (√fm - √f1)) / (1 - √f1)) :
    g1 * deriv (fun g1 ↦ log (fm / ((f1 / g1 ^ 2 * (1 - √fm) + 1 / g2 ^ 2 * (√fm - √f1)) / (1 - √f1))) / 2) g1 = v1 * (1 - √fm) / ((1 - √f1) * vm) := by
  subst evm ev2 ev1
  have hder : HasDerivAt (fun g1 ↦ log (fm / ((f1 / g1 ^ 2 * (1 - √fm) + 1 / g2 ^ 2 * (√fm - √f1)) / (1 - √f1))) / 2) _ g1 :=
    (((hasDerivAt_const _ fm).fun_div (((((hasDerivAt_const _ f1).fun_div ((hasDerivAt_id' _).fun_pow 2) (by positivity)).mul_const (1 - √fm)).add_const (1 / g2 ^ 2 * (√fm - √f1))).div_const (1 - √f1)) hne1).log (by positivity)).div_const 2
  rw [hder.deriv]
  field_simp
  ring

/-- At fixed activity ratios and lean concentration, the logarithm of the predicted middle concentration √(fm/vm) has derivative v2(√fm − √f1)/((1 − √f1)·vm) with respect to ln g2. -/
theorem middle_prediction_sensitivity_to_rich_concentration (f1 fm g1 g2 v2 v1 vm : ℝ) (hf1 : 0 < f1) (hfm : 0 < fm) (hg1 : 0 < g1) (hg2 : 0 < g2)
    (hne : 1 - √f1 ≠ 0)
    (hne1 : (f1 / g1 ^ 2 * (1 - √fm) + 1 / g2 ^ 2 * (√fm - √f1)) / (1 - √f1) ≠ 0)
    (hne2 : (1 - √f1) * vm ≠ 0) (ev2 : v2 = 1 / g2 ^ 2) (ev1 : v1 = f1 / g1 ^ 2)
    (evm : vm = (v1 * (1 - √fm) + v2 * (√fm - √f1)) / (1 - √f1)) :
    g2 * deriv (fun g2 ↦ log (fm / ((f1 / g1 ^ 2 * (1 - √fm) + 1 / g2 ^ 2 * (√fm - √f1)) / (1 - √f1))) / 2) g2 = v2 * (√fm - √f1) / ((1 - √f1) * vm) := by
  subst evm ev1 ev2
  have hder : HasDerivAt (fun g2 ↦ log (fm / ((f1 / g1 ^ 2 * (1 - √fm) + 1 / g2 ^ 2 * (√fm - √f1)) / (1 - √f1))) / 2) _ g2 :=
    (((hasDerivAt_const _ fm).fun_div (((((hasDerivAt_const _ 1).fun_div ((hasDerivAt_id' _).fun_pow 2) (by positivity)).mul_const (√fm - √f1)).const_add (f1 / g1 ^ 2 * (1 - √fm))).div_const (1 - √f1)) hne1).log (by positivity)).div_const 2
  rw [hder.deriv]
  field_simp
  ring

/-- For the single power law through the lean and rich readings, the logarithm of the predicted middle concentration has derivative ks with respect to ln fm. -/
theorem power_law_prediction_sensitivity_to_middle_activity_ratio (f1 fm g1 g2 ks : ℝ) (hf1 : 0 < f1) (hfm : 0 < fm) (hg1 : 0 < g1) (hg2 : 0 < g2)
    (hne : log (1 / f1) ≠ 0) (eks : ks = log (g2 / g1) / log (1 / f1)) :
    fm * deriv (fun fm ↦ log g2 + log (g2 / g1) * log fm / log (1 / f1)) fm = ks := by
  subst eks
  have hder : HasDerivAt (fun fm ↦ log g2 + log (g2 / g1) * log fm / log (1 / f1)) _ fm :=
    ((((hasDerivAt_id' _).log (by positivity)).const_mul (log (g2 / g1))).div_const (log (1 / f1))).const_add (log g2)
  rw [hder.deriv]
  field_simp

end PhosphorusExchangeBetweenGlassAndSilicon
